import Mathlib

/-!
# The Gaffnian: flux on the sphere and exponents of the edge character

The bosonic Gaffnian wave function of N particles (N even) is a correlator of N weight-3/4 fields of the minimal model M(3,5), with central charge c = −3/5, times the pair product ∏(z_i − z_j)^(3/2). The fermionic one has an additional Vandermonde factor ∏(z_i − z_j). The flux on a sphere is the highest power of one coordinate. At large z₁ the pair product contributes the power (3/2)(N − 1), the correlator −3/2 and the Vandermonde factor N − 1.

Edge states are assumed to be counted by a charge boson and an M(3,5) character. After Poisson summation, the character's term m behaves as exp[−(2π/t)(m²/60 − 1/24)] as the dimensionless inverse temperature t tends to 0.

Nq, treated as a positive real, is the particle number N in the two flux theorems and the summation index m in the last theorem.
-/

open Real

namespace TheGaffnianFluxOnTheSphere

/-- For Nq particles, the power (3/2)(Nq − 1) from the pair product and the power −3/2 from the correlator add up to 3Nq/2 − 3, the flux of the bosonic Gaffnian. -/
theorem boson_flux_from_sum_of_powers (Nq : ℝ) (hNq : 0 < Nq) :
    3 / 2 * (Nq - 1) - 3 / 2 = 3 * Nq / 2 - 3 := by
  ring

/-- For Nq electrons, adding the Vandermonde power Nq − 1 to the bosonic power (3/2)(Nq − 1) − 3/2 gives 5Nq/2 − 4, the flux of the fermionic Gaffnian. -/
theorem fermion_flux_from_sum_of_powers (Nq : ℝ) (hNq : 0 < Nq) :
    3 / 2 * (Nq - 1) - 3 / 2 + (Nq - 1) = 5 * Nq / 2 - 4 := by
  ring

/-- For the character's term with index m = Nq, the coefficient m²/60 − 1/24 in the exponent equals h − c/24, with weight h = (m² − 4)/60 and central charge c = −3/5. -/
theorem character_exponent_eq_weight_minus_central_charge_over_24 (Nq : ℝ) (hNq : 0 < Nq) :
    Nq ^ 2 / 60 - 1 / 24 = (Nq ^ 2 - 4) / 60 - (-3) / 5 / 24 := by
  ring

end TheGaffnianFluxOnTheSphere
